import Mathlib

/-!
# Carrier temperature of holes heated by a field and scattered by phonons

Non-degenerate holes of charge q in a parabolic band move in a uniform field E, emitting and absorbing phonons of one energy ħω at rates proportional to n + 1 and n. The mean free path λ counts both processes and is independent of energy. Energy steps are small and anisotropy is weak. The isotropic distribution is f₀(ε) = exp(−ε/kTₑ), with carrier temperature Tₑ, and the steady-state flux along the energy axis vanishes. At zero field kTₑ = (ħω)²/(2W), where W is the mean energy loss per collision. Correctly W = ħω/(2n + 1); a wrong balance that omits absorption takes W = ħω(n + 1)/(2n + 1).

In the theorems, x is the kinetic energy ε, w is ħω, nb is the phonon occupation n, th is kTₑ, and u is the energy qEλ. All are positive.
-/

open Real

namespace CarrierTemperatureOfHolesHeatedBy

/-- The zero-field value kTₑ = ((2n + 1)/(n + 1))·ħω/2, given by the wrong balance that omits absorption, lies below ħω by exactly ħω/(2(n + 1)). -/
theorem emission_only_thermal_energy_shortfall_from_phonon_energy (w nb : ℝ) (hw : 0 < w) (hnb : 0 < nb) :
    w - (2 * nb + 1) / (nb + 1) * w / 2 = w / (2 * (nb + 1)) := by
  field_simp
  ring

/-- With the energy step ħω set to zero, the emission-minus-absorption factor of the phonon flux, (n + 1)f₀(ε + ħω/2) − n f₀(ε − ħω/2), equals f₀(ε) = exp(−ε/kTₑ). -/
theorem phonon_flux_bracket_at_zero_step_equals_distribution (x th nb : ℝ) (hx : 0 < x) (hth : 0 < th) (hnb : 0 < nb) :
    (nb + 1) * exp ((-(x + 0 / 2)) / th) - nb * exp ((-(x - 0 / 2)) / th) = exp ((-x) / th) := by
  ring

/-- The distribution f₀ = exp(−ε/kTₑ) with kTₑ = (2n + 1)[(qEλ)²/(3ħω) + ħω/2] satisfies the zero-flux equation [(qEλ)²/3 + (ħω)²/2]·df₀/dε = −ħω f₀/(2n + 1). -/
theorem exponential_distribution_solves_zero_flux_equation (x w u nb : ℝ) (hx : 0 < x) (hw : 0 < w) (hu : 0 < u) (hnb : 0 < nb) :
    (u ^ 2 / 3 + w ^ 2 / 2) * deriv (fun x ↦ exp ((-x) / ((2 * nb + 1) * (u ^ 2 / (3 * w) + w / 2)))) x = (-w) / (2 * nb + 1) * exp ((-x) / ((2 * nb + 1) * (u ^ 2 / (3 * w) + w / 2))) := by
  have hder : HasDerivAt (fun x ↦ exp ((-x) / ((2 * nb + 1) * (u ^ 2 / (3 * w) + w / 2)))) _ x :=
    ((hasDerivAt_id' _).fun_neg.div_const ((2 * nb + 1) * (u ^ 2 / (3 * w) + w / 2))).exp
  rw [hder.deriv]
  field_simp

/-- In kTₑ = (2n + 1)[(qEλ)²/(3ħω) + ħω/2], the ratio of the field-independent term ħω/2 to the field term (qEλ)²/(3ħω) is (3/2)(ħω/(qEλ))². -/
theorem ratio_of_phonon_term_to_field_term_in_carrier_temperature (w u : ℝ) (hw : 0 < w) (hu : 0 < u) :
    w / 2 / (u ^ 2 / (3 * w)) = 3 / 2 * (w / u) ^ 2 := by
  field_simp

end CarrierTemperatureOfHolesHeatedBy
